import Mathlib

/-!
# Alloy-disorder scattering: site-energy fluctuations and scattering time

In a random alloy, each site of the disordered sublattice holds species A with probability x and species B with probability 1 − x, independently of the other sites. The band-edge energy of an A site exceeds that of a B site by D. Deviations from the mean site energy act as contact potentials and scatter electrons between plane waves; th is the phase difference between the contributions of two sites to the matrix element.

The electrons have a parabolic, isotropic band with effective mass m, and En is their energy above the band edge. X is the crystal volume times the averaged squared matrix element, hb the reduced Planck constant, and gS the density of states at En per unit volume, per unit energy and for one spin direction. Scattering follows Fermi's golden rule and conserves spin; tauS is the scattering time at En.
-/

open Real

namespace AlloyDisorderScatteringSiteEnergyFluctuations

/-- The mean square deviation of the site energy from its average, taken over the two species, is x(1 − x)D². -/
theorem mean_square_site_energy_deviation (x D : ℝ) (hx : 0 < x) (hD : 0 < D) :
    x * ((1 - x) * D) ^ 2 + (1 - x) * (x * D) ^ 2 = x * (1 - x) * D ^ 2 := by
  ring

/-- For two independently occupied sites, the squared magnitude of the sum of their energy deviations, with relative phase th, averages to 2x(1 − x)D². This is twice the single-site mean square, whatever the phase. -/
theorem two_site_scattering_average_independent_of_phase (x D th : ℝ) (hx : 0 < x) (hD : 0 < D) (hth : 0 < th) :
    x ^ 2 * (1 - x) ^ 2 * D ^ 2 * (2 + 2 * cos th) + (1 - x) ^ 2 * x ^ 2 * D ^ 2 * (2 + 2 * cos th) + 2 * x * (1 - x) * D ^ 2 * ((1 - x) ^ 2 + x ^ 2 - 2 * x * (1 - x) * cos th) = 2 * x * (1 - x) * D ^ 2 := by
  ring

/-- The inverse of the total golden-rule rate (2π/hb)·X·gS, with the parabolic-band density of states, is the scattering time π·hb⁴/(√2·X·m^(3/2)·En^(1/2)). -/
theorem scattering_time_from_golden_rule_rate (hb m En X gS tauS : ℝ) (hhb : 0 < hb) (hm : 0 < m) (hEn : 0 < En) (hX : 0 < X)
    (egS : gS = (√m) ^ 3 * √En / (√2 * π ^ 2 * hb ^ 3))
    (etauS : tauS = π * hb ^ 4 / (√2 * X * (√m) ^ 3 * √En)) :
    1 / (2 * π / hb * X * gS) = tauS := by
  subst etauS egS
  grind

end AlloyDisorderScatteringSiteEnergyFluctuations
